import Mathlib

/-!
# Edge-to-centre density ratio of a plasma slab at variable ion mobility: two algebraic steps

A steady, symmetric, quasineutral plasma fills a slab of full width Ls. Electrons are Boltzmann distributed at uniform temperature, and the ionisation frequency ν is uniform, with no volume loss. Ions of charge e, mass M and constant mean free path lms drift in the field E at speed u = √(e·asym·E/M), where asym = 2·lms/π. With u_B the Bohm speed, define u* = (ν·asym·u_B²)^(1/3) and ℓ = u*/ν.

If the density vanishes at the wall, the half-width in units of ℓ is Ls/(2ℓ) = Jc = 2π/(3√3). Equating the wall flux to the Bohm flux then estimates the squared edge-to-centre density ratio as 2·Jc·asym/Ls, for lms ≪ Ls.

The scaled drift speed w = u/u* obeys dw/dξ = 1 + w³, where ξ is the distance from the centre in units of ℓ. Separating variables gives the integrand 1/(1 + w³).
-/

open Real

namespace EdgeToCentreDensityRatioOf

/-- For positive mean free path lms and slab width Ls, with Jc = 2π/(3√3) and asym = 2·lms/π, the estimate 2·Jc·asym/Ls of the squared edge-to-centre density ratio equals 8·lms/(3√3·Ls). -/
theorem squared_density_ratio_estimate_in_terms_of_mean_free_path (lms Ls Jc asym : ℝ) (hlms : 0 < lms) (hLs : 0 < Ls) (eJc : Jc = 2 * π / (3 * √3))
    (easym : asym = 2 * lms / π) :
    2 * Jc * asym / Ls = 8 * lms / (3 * √3 * Ls) := by
  subst easym eJc
  field_simp
  ring

/-- For a positive scaled drift speed w with w² − w + 1 ≠ 0, the integrand 1/(1 + w³) equals one third of the sum of 1/(1 + w) and (2 − w)/(w² − w + 1). -/
theorem drift_speed_integrand_partial_fractions (w : ℝ) (hw : 0 < w) (hne : w ^ 2 - w + 1 ≠ 0) :
    1 / (1 + w ^ 3) = (1 / (1 + w) + (2 - w) / (w ^ 2 - w + 1)) / 3 := by
  grind

end EdgeToCentreDensityRatioOf
